import Mathlib

/-!
# Small-signal current crowding in a transistor base

A transistor's base lies under an emitter stripe, with a base contact along one edge and no current leaving through the opposite edge. The base has constant sheet resistance, and the small-signal junction admittance is spread evenly over the stripe width. Emitter and collector are equipotentials at the same signal potential.

Here r is the edge-to-edge resistance of the base, s the distance from the contact divided by the stripe width, and y the junction admittance of the whole stripe. All quantities are real, as at zero frequency, and u = √(r·y) is the positive root. The function cosh(u(1 − s))/cosh u is the local base–emitter signal voltage divided by its value at the contact. A lumped circuit for the base consists of a resistance r/3 in parallel with an admittance y/5.
-/

open Real

namespace SmallSignalCurrentCrowdingInA

/-- For the voltage profile cosh(u(1 − s))/cosh u, Ohm's law at the contact gives a base current of u·tanh(u)/r per unit contact voltage. -/
theorem contact_current_per_unit_voltage (r u : ℝ) (hr : 0 < r) (hu : 0 < u) :
    (-deriv (fun s ↦ cosh (u * (1 - s)) / cosh u) 0) / r = u * tanh u / r := by
  have hder : HasDerivAt (fun s ↦ cosh (u * (1 - s)) / cosh u) _ 0 :=
    (((hasDerivAt_id' _).const_sub 1).const_mul u).cosh.div_const (cosh u)
  rw [hder.deriv]
  simp only [Real.sinh_eq, Real.cosh_eq, Real.tanh_eq_sinh_div_cosh]
  field_simp
  ring

/-- The impedance of a resistance r/3 in parallel with an admittance y/5 decreases with y at the rate r²/45 at y = 0. -/
theorem lumped_base_impedance_initial_decrease (r : ℝ) (hr : 0 < r) (hne : 1 + r / 3 * 0 / 5 ≠ 0) :
    -deriv (fun y ↦ r / 3 / (1 + r / 3 * y / 5)) 0 = r ^ 2 / 45 := by
  have hder : HasDerivAt (fun y ↦ r / 3 / (1 + r / 3 * y / 5)) _ 0 :=
    (hasDerivAt_const _ (r / 3)).fun_div ((((hasDerivAt_id' _).const_mul (r / 3)).div_const 5).const_add 1) (by positivity)
  rw [hder.deriv]
  ring

end SmallSignalCurrentCrowdingInA
